import Mathlib

/-!
# Saturation current of a short-channel MOSFET with velocity saturation and source resistance

An n-channel MOSFET (length L, width W, gate capacitance per area Cox) carries a steady drift current in the gradual-channel approximation, with constant threshold voltage. Electrons in a field E drift at μE/(1+E/Ec), with constant mobility μ and saturation velocity vsat = μEc. Here vc = Ec·L and bt = W·Cox·μ/L, so bt·vc = W·Cox·vsat. The overdrive u is the gate–source terminal voltage minus the threshold; x is the voltage across the channel.

Without source resistance, the current is taken as Fx = bt·(u·x−x²/2)/(1+x/vc). With s0 = √(1+2u/vc), the saturation voltage is vc·(s0−1) and the saturation current is I0g = bt·vc·(u−vc·(s0−1)).

A constant source resistance RS, measured by the pure number rr = bt·vc·RS, lowers the channel's overdrive by the current times RS. The current is then Fr, and the channel voltage at saturation is taken as 2u/(1+√(1+2(1+rr)·u/vc)).
-/

open Real

namespace SaturationCurrentOfAShortChannel

/-- When the overdrive equals x + x²/(2vc), the condition for saturation at channel voltage x, the channel current equals bt·x²/2. -/
theorem current_at_saturation_condition (vc bt x : ℝ) (hvc : 0 < vc) (hbt : 0 < bt) (hx : 0 < x) :
    bt * ((x + x ^ 2 / (2 * vc)) * x - x ^ 2 / 2) / (1 + x / vc) = bt * x ^ 2 / 2 := by
  field_simp
  ring

/-- The current bt·vc·(u − x) that the charge at the drain end would carry at the saturation velocity, minus the channel current Fx, equals bt·vc·(u − x − x²/(2vc))/(1 + x/vc). -/
theorem drain_end_velocity_limited_current_minus_channel_current (u vc bt x Fx : ℝ) (hu : 0 < u) (hvc : 0 < vc) (hbt : 0 < bt) (hx : 0 < x)
    (eFx : Fx = bt * (u * x - x ^ 2 / 2) / (1 + x / vc)) :
    bt * vc * (u - x) - Fx = bt * vc * (u - x - x ^ 2 / (2 * vc)) / (1 + x / vc) := by
  subst eFx
  field_simp
  ring

/-- Without source resistance, the channel current at the voltage vc·(s0 − 1) equals I0g = bt·vc·(u − vc·(s0 − 1)). -/
theorem current_at_saturation_voltage_without_resistance (u vc bt s0 I0g : ℝ) (hu : 0 < u) (hvc : 0 < vc) (hbt : 0 < bt)
    (hne : 1 + vc * (s0 - 1) / vc ≠ 0) (es0 : s0 = √(1 + 2 * u / vc))
    (eI0g : I0g = bt * vc * (u - vc * (s0 - 1))) :
    bt * (u * (vc * (s0 - 1)) - (vc * (s0 - 1)) ^ 2 / 2) / (1 + vc * (s0 - 1) / vc) = I0g := by
  subst eI0g es0
  grind

/-- The current Fr = bt·(u·x − x²/2)/(1 + (1 + rr)·x/vc) satisfies the channel current equation with the overdrive lowered by the drop Fr·RS across the source resistance, where RS = rr/(bt·vc). -/
theorem closed_form_current_solves_source_resistance_equation (u vc bt rr x Fr : ℝ) (hu : 0 < u) (hvc : 0 < vc) (hbt : 0 < bt) (hrr : 0 < rr)
    (hx : 0 < x) (eFr : Fr = bt * (u * x - x ^ 2 / 2) / (1 + (1 + rr) * x / vc)) :
    bt * ((u - Fr * rr / (bt * vc)) * x - x ^ 2 / 2) / (1 + x / vc) = Fr := by
  subst eFr
  field_simp
  ring

/-- Without source resistance, the derivative of the saturation current with respect to the overdrive u is bt·vc·(1 − 1/s0). -/
theorem saturation_transconductance_without_resistance (u vc bt s0 : ℝ) (hu : 0 < u) (hvc : 0 < vc) (hbt : 0 < bt)
    (es0 : s0 = √(1 + 2 * u / vc)) :
    deriv (fun u ↦ bt * vc * (u - vc * (√(1 + 2 * u / vc) - 1))) u = bt * vc * (1 - 1 / s0) := by
  subst es0
  have hder : HasDerivAt (fun u ↦ bt * vc * (u - vc * (√(1 + 2 * u / vc) - 1))) _ u :=
    ((hasDerivAt_id' _).fun_sub (((((((hasDerivAt_id' _).const_mul 2).div_const vc).const_add 1).sqrt (by positivity)).sub_const 1).const_mul vc)).const_mul (bt * vc)
  rw [hder.deriv]
  field_simp

/-- At rr = 0, the derivative of the channel voltage at saturation with respect to the dimensionless source resistance rr is −I0g/(bt·vc·s0). -/
theorem channel_saturation_voltage_derivative_at_zero_source_resistance (u vc bt s0 I0g : ℝ) (hu : 0 < u) (hvc : 0 < vc) (hbt : 0 < bt)
    (hne : 1 + √(1 + 2 * (1 + 0) * u / vc) ≠ 0) (es0 : s0 = √(1 + 2 * u / vc))
    (eI0g : I0g = bt * vc * (u - vc * (s0 - 1))) :
    deriv (fun rr ↦ 2 * u / (1 + √(1 + 2 * (1 + rr) * u / vc))) 0 = (-I0g) / (bt * vc * s0) := by
  subst eI0g es0
  have hder : HasDerivAt (fun rr ↦ 2 * u / (1 + √(1 + 2 * (1 + rr) * u / vc))) _ 0 :=
    (hasDerivAt_const _ (2 * u)).fun_div ((((((((hasDerivAt_id' _).const_add 1).const_mul 2).mul_const u).div_const vc).const_add 1).sqrt (by positivity)).const_add 1) (by positivity)
  rw [hder.deriv]
  grind

end SaturationCurrentOfAShortChannel
